import Mathlib

/-!
# Relief motion and flux divergence in oblique film growth

A metal film grows on a wafer from an obliquely arriving flux. Atoms travel in straight lines and stay where they land, the film density is uniform, and nothing is shadowed. The film thickness on flat ground is d. Across one mark the flux direction is constant: q is the tangent of the angle between the wafer normal and the direction the flux comes from, positive towards +y. The horizontal coordinate is y, and the initial relief is the Gaussian ridge exp(−y²/w²), with w its half-width at 1/e of the peak and lengths in units of the ridge height.

Across the wafer, the small arrival angle has magnitude |x|/L at distance |x| from the centre. The displacement of the marks is then linear in x, with slope of magnitude g = d/L. The independent standard errors of d and g are a and b.
-/

open Real

namespace ReliefMotionAndFluxDivergenceIn

/-- A Gaussian ridge that rises by d and shifts by d·q towards the source satisfies the growth equation ∂h/∂d = 1 − q ∂h/∂y, where h is the surface height. -/
theorem shifted_gaussian_ridge_satisfies_growth_equation (y d w q : ℝ) (hy : 0 < y) (hd : 0 < d) (hw : 0 < w) (hq : 0 < q) :
    deriv (fun d ↦ d + exp ((-(y - d * q) ^ 2) / w ^ 2)) d = 1 - q * deriv (fun y ↦ d + exp ((-(y - d * q) ^ 2) / w ^ 2)) y := by
  have hder1 : HasDerivAt (fun d ↦ d + exp ((-(y - d * q) ^ 2) / w ^ 2)) _ d :=
    (hasDerivAt_id' _).fun_add (((((hasDerivAt_id' _).mul_const q).const_sub y).fun_pow 2).fun_neg.div_const (w ^ 2)).exp
  have hder2 : HasDerivAt (fun y ↦ d + exp ((-(y - d * q) ^ 2) / w ^ 2)) _ y :=
    ((((hasDerivAt_id' _).sub_const (d * q)).fun_pow 2).fun_neg.div_const (w ^ 2)).exp.const_add d
  rw [hder1.deriv, hder2.deriv]
  ring

/-- The first-order variance of L = d/g, propagated from the independent errors of thickness and slope, equals L² times the sum of the squared relative errors of d and g. -/
theorem propagated_variance_of_divergence_length (d a b g : ℝ) (hd : 0 < d) (ha : 0 < a) (hb : 0 < b) (hg : 0 < g) :
    (deriv (fun d ↦ d / g) d) ^ 2 * a ^ 2 + (deriv (fun g ↦ d / g) g) ^ 2 * b ^ 2 = (d / g) ^ 2 * (a ^ 2 / d ^ 2 + b ^ 2 / g ^ 2) := by
  have hder1 : HasDerivAt (fun d ↦ d / g) _ d :=
    (hasDerivAt_id' _).div_const g
  have hder2 : HasDerivAt (fun g ↦ d / g) _ g :=
    (hasDerivAt_const _ d).fun_div (hasDerivAt_id' _) (by positivity)
  rw [hder1.deriv, hder2.deriv]
  field_simp
  ring

end ReliefMotionAndFluxDivergenceIn
